import Mathlib

/-!
# Shear-lag stress from thermal mismatch in an elastic die attach

A die (1) and substrate (2), flat elastic bars with free ends, are joined over −L≤x≤L by a shear layer of thickness hs and shear modulus Gs (or Gq). K1, K2 are stiffnesses (Young's modulus × thickness), Ks their series combination, a1, a2 expansion coefficients, Td>0 the temperature rise from the stress-free state, and em=(a2−a1)·Td the mismatch strain. The inverse transfer length is bE (or b). The shear stress on the die along +x is tauE=Gs·em·sinh(bE·x)/(hs·bE·cosh(bE·L)). NE is the die's axial force per width (tension positive), −NE the substrate's; em·gx is the relative displacement taken up by stretching. Derivatives are in x.

In the last theorem, two cladding layers (Young's modulus Ea, thickness ta, expansion coefficient a1) and a core (Eb, tb, a2) share the axial strain st; Klam and alam are this substrate's stiffness and effective expansion coefficient.
-/

open Real

namespace ShearLagStressFromThermalMismatch

/-- At the end x = L, the shear-lag stress has the slope Gs·em/hs, the value required for an end free of axial force. -/
theorem shear_stress_slope_at_right_end (L hs Gs K1 K2 Td a1 a2 em : ℝ) (hL : 0 < L) (hhs : 0 < hs) (hGs : 0 < Gs) (hK1 : 0 < K1)
    (hK2 : 0 < K2) (hTd : 0 < Td) (eem : em = (a2 - a1) * Td) :
    deriv (fun x ↦ Gs * ((a2 - a1) * Td) * sinh (√(Gs / hs * (1 / K1 + 1 / K2)) * x) / (hs * √(Gs / hs * (1 / K1 + 1 / K2)) * cosh (√(Gs / hs * (1 / K1 + 1 / K2)) * L))) L = Gs * em / hs := by
  subst eem
  have hder : HasDerivAt (fun x ↦ Gs * ((a2 - a1) * Td) * sinh (√(Gs / hs * (1 / K1 + 1 / K2)) * x) / (hs * √(Gs / hs * (1 / K1 + 1 / K2)) * cosh (√(Gs / hs * (1 / K1 + 1 / K2)) * L))) _ L :=
    (((hasDerivAt_id' _).const_mul (√(Gs / hs * (1 / K1 + 1 / K2)))).sinh.const_mul (Gs * ((a2 - a1) * Td))).div_const (hs * √(Gs / hs * (1 / K1 + 1 / K2)) * cosh (√(Gs / hs * (1 / K1 + 1 / K2)) * L))
  rw [hder.deriv]
  field_simp

/-- At the end x = −L, the shear-lag stress has the same slope Gs·em/hs. -/
theorem shear_stress_slope_at_left_end (L hs Gs K1 K2 Td a1 a2 em : ℝ) (hL : 0 < L) (hhs : 0 < hs) (hGs : 0 < Gs) (hK1 : 0 < K1)
    (hK2 : 0 < K2) (hTd : 0 < Td) (eem : em = (a2 - a1) * Td) :
    deriv (fun x ↦ Gs * ((a2 - a1) * Td) * sinh (√(Gs / hs * (1 / K1 + 1 / K2)) * x) / (hs * √(Gs / hs * (1 / K1 + 1 / K2)) * cosh (√(Gs / hs * (1 / K1 + 1 / K2)) * L))) (-L) = Gs * em / hs := by
  subst eem
  have hder : HasDerivAt (fun x ↦ Gs * ((a2 - a1) * Td) * sinh (√(Gs / hs * (1 / K1 + 1 / K2)) * x) / (hs * √(Gs / hs * (1 / K1 + 1 / K2)) * cosh (√(Gs / hs * (1 / K1 + 1 / K2)) * L))) _ (-L) :=
    (((hasDerivAt_id' _).const_mul (√(Gs / hs * (1 / K1 + 1 / K2)))).sinh.const_mul (Gs * ((a2 - a1) * Td))).div_const (hs * √(Gs / hs * (1 / K1 + 1 / K2)) * cosh (√(Gs / hs * (1 / K1 + 1 / K2)) * L))
  rw [hder.deriv]
  simp only [Real.sinh_eq, Real.cosh_eq, Real.tanh_eq_sinh_div_cosh]
  field_simp
  ring

/-- For x > 0, the axial force per width in the die, Ks·em·(1 − cosh(bE·x)/cosh(bE·L)), has the derivative −tauE. This is the axial force balance of the die. -/
theorem die_force_slope_eq_neg_shear_stress (x L hs Gs K1 K2 Td a1 a2 bE em tauE : ℝ) (hx : 0 < x) (hL : 0 < L) (hhs : 0 < hs)
    (hGs : 0 < Gs) (hK1 : 0 < K1) (hK2 : 0 < K2) (hTd : 0 < Td)
    (ebE : bE = √(Gs / hs * (1 / K1 + 1 / K2))) (eem : em = (a2 - a1) * Td)
    (etauE : tauE = Gs * em * sinh (bE * x) / (hs * bE * cosh (bE * L))) :
    deriv (fun x ↦ 1 / (1 / K1 + 1 / K2) * ((a2 - a1) * Td) * (1 - cosh (√(Gs / hs * (1 / K1 + 1 / K2)) * x) / cosh (√(Gs / hs * (1 / K1 + 1 / K2)) * L))) x = -tauE := by
  subst etauE eem ebE
  have hder : HasDerivAt (fun x ↦ 1 / (1 / K1 + 1 / K2) * ((a2 - a1) * Td) * (1 - cosh (√(Gs / hs * (1 / K1 + 1 / K2)) * x) / cosh (√(Gs / hs * (1 / K1 + 1 / K2)) * L))) _ x :=
    ((((hasDerivAt_id' _).const_mul (√(Gs / hs * (1 / K1 + 1 / K2)))).cosh.div_const (cosh (√(Gs / hs * (1 / K1 + 1 / K2)) * L))).const_sub 1).const_mul (1 / (1 / K1 + 1 / K2) * ((a2 - a1) * Td))
  rw [hder.deriv]
  grind

/-- For x > 0, the slope of the shear-lag stress equals Gs/hs times the strain of the substrate, −NE/K2 + a2·Td, minus the strain of the die, NE/K1 + a1·Td. -/
theorem shear_stress_slope_eq_scaled_strain_difference (x L hs Gs K1 K2 Td a1 a2 Ks bE em NE : ℝ) (hx : 0 < x) (hL : 0 < L) (hhs : 0 < hs)
    (hGs : 0 < Gs) (hK1 : 0 < K1) (hK2 : 0 < K2) (hTd : 0 < Td)
    (eKs : Ks = 1 / (1 / K1 + 1 / K2)) (ebE : bE = √(Gs / hs * (1 / K1 + 1 / K2)))
    (eem : em = (a2 - a1) * Td) (eNE : NE = Ks * em * (1 - cosh (bE * x) / cosh (bE * L))) :
    deriv (fun x ↦ Gs * ((a2 - a1) * Td) * sinh (√(Gs / hs * (1 / K1 + 1 / K2)) * x) / (hs * √(Gs / hs * (1 / K1 + 1 / K2)) * cosh (√(Gs / hs * (1 / K1 + 1 / K2)) * L))) x = Gs / hs * ((-NE) / K2 + a2 * Td - (NE / K1 + a1 * Td)) := by
  subst eNE eem ebE eKs
  have hder : HasDerivAt (fun x ↦ Gs * ((a2 - a1) * Td) * sinh (√(Gs / hs * (1 / K1 + 1 / K2)) * x) / (hs * √(Gs / hs * (1 / K1 + 1 / K2)) * cosh (√(Gs / hs * (1 / K1 + 1 / K2)) * L))) _ x :=
    (((hasDerivAt_id' _).const_mul (√(Gs / hs * (1 / K1 + 1 / K2)))).sinh.const_mul (Gs * ((a2 - a1) * Td))).div_const (hs * √(Gs / hs * (1 / K1 + 1 / K2)) * cosh (√(Gs / hs * (1 / K1 + 1 / K2)) * L))
  rw [hder.deriv]
  field_simp
  ring

/-- Take the displacements a2·Td·x − Ks·em·gx/K2 of the substrate and a1·Td·x + Ks·em·gx/K1 of the die, and the shear modulus Gq = hs·b²·Ks. For x > 0, Gq/hs times the displacement of the substrate relative to the die equals the shear-lag stress Gq·em·sinh(b·x)/(hs·b·cosh(b·L)). -/
theorem bond_law_on_displacements_gives_shear_stress (x L b hs K1 K2 Td a1 a2 Ks Gq em gx : ℝ) (hx : 0 < x) (hL : 0 < L) (hb : 0 < b)
    (hhs : 0 < hs) (hK1 : 0 < K1) (hK2 : 0 < K2) (hTd : 0 < Td)
    (eKs : Ks = 1 / (1 / K1 + 1 / K2)) (eGq : Gq = hs * b ^ 2 * Ks)
    (eem : em = (a2 - a1) * Td) (egx : gx = x - sinh (b * x) / (b * cosh (b * L))) :
    Gq / hs * (a2 * Td * x - Ks * em * gx / K2 - (a1 * Td * x + Ks * em * gx / K1)) = hs * b ^ 2 * (1 / (1 / K1 + 1 / K2)) * ((a2 - a1) * Td) * sinh (b * x) / (hs * b * cosh (b * L)) := by
  subst egx eem eGq eKs
  field_simp
  ring

/-- For a core clad on both sides, the common strain st equals the summed axial force per width of the three layers divided by Klam, plus alam·Td. Here Klam is the sum of the layer stiffnesses and alam is the stiffness-weighted mean of their expansion coefficients. -/
theorem clad_substrate_obeys_single_bar_strain_law (Td a1 a2 st Ea Eb ta tb Klam alam : ℝ) (hTd : 0 < Td) (hEa : 0 < Ea) (hEb : 0 < Eb)
    (hta : 0 < ta) (htb : 0 < tb) (eKlam : Klam = 2 * Ea * ta + Eb * tb)
    (ealam : alam = (2 * Ea * ta * a1 + Eb * tb * a2) / Klam) :
    (2 * ta * Ea * (st - a1 * Td) + tb * Eb * (st - a2 * Td)) / Klam + alam * Td = st := by
  subst ealam eKlam
  field_simp
  ring

end ShearLagStressFromThermalMismatch
